import Mathlib

/-!
# Local-scaling self-interaction correction in lithium: the weight z and the potentials of Slater charge clouds

The local-scaling self-interaction correction weights orbital Hartree and exchange-correlation energy densities by z, the ratio of the Weizsäcker to the total kinetic energy density of one spin. For an orbital density n with potential v, the Hartree energy densities |∇v|²/(8π) and nv/2 differ by the divergence of v∇v/(8π), in atomic units.

Lithium is modelled with real, spherical Slater orbitals. Here p1, p2 are the spin-up 1s and 2s orbitals at radius r, and q1, q2 their radial derivatives, so z = (p1·q1 + p2·q2)²/((p1² + p2²)(q1² + q2²)).

The orbital densities are linear combinations of clouds proportional to exp(−mu·r), r·exp(−mu·r) and r²·exp(−mu·r), each with its own decay constant mu > 0. Normalised to unit charge, these clouds enclose charges C0, C1, C2, respectively, within radius r > 0. V0 is the first cloud's potential. Enclosed charges and potentials are taken as given closed forms.
-/

open Real

namespace LocalScalingSelfInteractionCorrectionIn

/-- For two real spherical orbitals of the same spin, 1 − z equals their squared Wronskian (p1·q2 − p2·q1)² divided by (p1² + p2²)(q1² + q2²), provided this denominator is nonzero. -/
theorem one_minus_weight_eq_squared_wronskian_ratio (p1 p2 q1 q2 : ℝ) (hne : (p1 ^ 2 + p2 ^ 2) * (q1 ^ 2 + q2 ^ 2) ≠ 0) :
    1 - (p1 * q1 + p2 * q2) ^ 2 / ((p1 ^ 2 + p2 ^ 2) * (q1 ^ 2 + q2 ^ 2)) = (p1 * q2 - p2 * q1) ^ 2 / ((p1 ^ 2 + p2 ^ 2) * (q1 ^ 2 + q2 ^ 2)) := by
  grind

/-- The potential of the unit charge cloud proportional to exp(−mu·r) has radial derivative −C0/r², where C0 is the charge enclosed within radius r. -/
theorem potential_derivative_of_exp_cloud (r mu C0 : ℝ) (hr : 0 < r) (hmu : 0 < mu)
    (eC0 : C0 = 1 - exp ((-mu) * r) * (1 + mu * r + (mu * r) ^ 2 / 2)) :
    deriv (fun r ↦ (1 - exp ((-mu) * r) * (1 + mu * r / 2)) / r) r = (-C0) / r ^ 2 := by
  subst eC0
  have hder : HasDerivAt (fun r ↦ (1 - exp ((-mu) * r) * (1 + mu * r / 2)) / r) _ r :=
    ((((hasDerivAt_id' _).const_mul (-mu)).exp.fun_mul ((((hasDerivAt_id' _).const_mul mu).div_const 2).const_add 1)).const_sub 1).fun_div (hasDerivAt_id' _) (by positivity)
  rw [hder.deriv]
  ring

/-- The potential of the unit charge cloud proportional to r·exp(−mu·r) has radial derivative −C1/r², where C1 is the charge enclosed within radius r. -/
theorem potential_derivative_of_r_exp_cloud (r mu C1 : ℝ) (hr : 0 < r) (hmu : 0 < mu)
    (eC1 : C1 = 1 - exp ((-mu) * r) * (1 + mu * r + (mu * r) ^ 2 / 2 + (mu * r) ^ 3 / 6)) :
    deriv (fun r ↦ (1 - exp ((-mu) * r) * (1 + 2 * mu * r / 3 + (mu * r) ^ 2 / 6)) / r) r = (-C1) / r ^ 2 := by
  subst eC1
  have hder : HasDerivAt (fun r ↦ (1 - exp ((-mu) * r) * (1 + 2 * mu * r / 3 + (mu * r) ^ 2 / 6)) / r) _ r :=
    ((((hasDerivAt_id' _).const_mul (-mu)).exp.fun_mul (((((hasDerivAt_id' _).const_mul (2 * mu)).div_const 3).const_add 1).fun_add ((((hasDerivAt_id' _).const_mul mu).fun_pow 2).div_const 6))).const_sub 1).fun_div (hasDerivAt_id' _) (by positivity)
  rw [hder.deriv]
  ring

/-- The potential of the unit charge cloud proportional to r²·exp(−mu·r) has radial derivative −C2/r², where C2 is the charge enclosed within radius r. -/
theorem potential_derivative_of_r_squared_exp_cloud (r mu C2 : ℝ) (hr : 0 < r) (hmu : 0 < mu)
    (eC2 : C2 = 1 - exp ((-mu) * r) * (1 + mu * r + (mu * r) ^ 2 / 2 + (mu * r) ^ 3 / 6 + (mu * r) ^ 4 / 24)) :
    deriv (fun r ↦ (1 - exp ((-mu) * r) * (1 + 3 * mu * r / 4 + (mu * r) ^ 2 / 4 + (mu * r) ^ 3 / 24)) / r) r = (-C2) / r ^ 2 := by
  subst eC2
  have hder : HasDerivAt (fun r ↦ (1 - exp ((-mu) * r) * (1 + 3 * mu * r / 4 + (mu * r) ^ 2 / 4 + (mu * r) ^ 3 / 24)) / r) _ r :=
    ((((hasDerivAt_id' _).const_mul (-mu)).exp.fun_mul ((((((hasDerivAt_id' _).const_mul (3 * mu)).div_const 4).const_add 1).fun_add ((((hasDerivAt_id' _).const_mul mu).fun_pow 2).div_const 4)).fun_add ((((hasDerivAt_id' _).const_mul mu).fun_pow 3).div_const 24))).const_sub 1).fun_div (hasDerivAt_id' _) (by positivity)
  rw [hder.deriv]
  ring

/-- For the unit charge cloud proportional to exp(−mu·r), the flux of V0∇V0/(8π) through the sphere of radius r, namely 4πr²·V0·(dV0/dr)/(8π), equals −C0·V0/2. -/
theorem hartree_gauge_flux_of_exp_cloud (r mu C0 V0 : ℝ) (hr : 0 < r) (hmu : 0 < mu)
    (eC0 : C0 = 1 - exp ((-mu) * r) * (1 + mu * r + (mu * r) ^ 2 / 2))
    (eV0 : V0 = (1 - exp ((-mu) * r) * (1 + mu * r / 2)) / r) :
    4 * π * r ^ 2 * V0 * deriv (fun r ↦ (1 - exp ((-mu) * r) * (1 + mu * r / 2)) / r) r / (8 * π) = (-C0) * V0 / 2 := by
  subst eV0 eC0
  have hder : HasDerivAt (fun r ↦ (1 - exp ((-mu) * r) * (1 + mu * r / 2)) / r) _ r :=
    ((((hasDerivAt_id' _).const_mul (-mu)).exp.fun_mul ((((hasDerivAt_id' _).const_mul mu).div_const 2).const_add 1)).const_sub 1).fun_div (hasDerivAt_id' _) (by positivity)
  rw [hder.deriv]
  field_simp
  ring

end LocalScalingSelfInteractionCorrectionIn
